import Mathlib

/-!
# Third-order intercept of a shunt micromechanical capacitor without the light-loading assumption

A lossless, unbiased parallel-plate capacitor with rest capacitance Cs and gap gs shunts a matched line of real impedance Zs. Its plate, on a spring of stiffness kk, moves a distance x into the gap, making the capacitance Cs/(1 − x/gs). A is the voltage across the capacitor.

Two closely spaced tones near angular frequency ws arrive, each with power Ps and squared peak voltage 2·Zs·Ps. The plate cannot follow the carriers but follows their beat, which lies far below its mechanical resonance. With loading parameter β = ws·Cs·Zs/2, the amplitude ratio of transmitted third-order sideband to transmitted tone is, to lowest order in x/gs,

r = β·Cs·(2·Zs·Ps)/(4·kk·gs²·(1 + β²)^(3/2)).

This expression is taken as given. Since r is proportional to Ps, the third-order intercept, the power at which r extrapolates to 1, is Ps/r. Light loading means β² ≪ 1.
-/

open Real

namespace ThirdOrderInterceptOfAShunt

/-- At fixed voltage A, the derivative of the capacitor's energy Cs·A²/(2(1 − x/gs)) with respect to the plate displacement x, taken at x = 0, is Cs·A²/(2·gs), the electrostatic force on the undisplaced plate. -/
theorem electrostatic_force_at_rest_gap (A Cs gs : ℝ) (hA : 0 < A) (hCs : 0 < Cs) (hgs : 0 < gs) (hne : 2 * (1 - 0 / gs) ≠ 0) :
    deriv (fun x ↦ Cs * A ^ 2 / (2 * (1 - x / gs))) 0 = Cs * A ^ 2 / (2 * gs) := by
  have hder : HasDerivAt (fun x ↦ Cs * A ^ 2 / (2 * (1 - x / gs))) _ 0 :=
    (hasDerivAt_const _ (Cs * A ^ 2)).fun_div ((((hasDerivAt_id' _).div_const gs).const_sub 1).const_mul 2) (by positivity)
  rw [hder.deriv]
  ring

/-- The tone power Ps divided by the given sideband-to-tone ratio r equals the light-loading intercept 4·kk·gs²/(ws·Zs²·Cs²) times the factor (1 + β²)^(3/2), where β = ws·Cs·Zs/2. -/
theorem intercept_eq_light_loading_value_times_loading_factor (Cs gs kk Zs ws Ps : ℝ) (hCs : 0 < Cs) (hgs : 0 < gs) (hkk : 0 < kk) (hZs : 0 < Zs)
    (hws : 0 < ws) (hPs : 0 < Ps) :
    Ps / (ws * Cs * Zs / 2 * Cs * (2 * Zs * Ps) / (4 * kk * gs ^ 2 * (√(1 + (ws * Cs * Zs / 2) ^ 2)) ^ 3)) = 4 * kk * gs ^ 2 / (ws * Zs ^ 2 * Cs ^ 2) * (√(1 + (ws * Cs * Zs / 2) ^ 2)) ^ 3 := by
  field_simp

end ThirdOrderInterceptOfAShunt
